import Mathlib

/-!
# Support vector data description: regrouping the Lagrangian and locating the centre

Support vector data description encloses the feature vectors of wafer sensor records in a ball. It minimises the squared radius plus a penalty times the sum of nonnegative slacks, with each squared distance from the centre at most the squared radius plus that wafer's slack.

For two wafers, s is the squared radius, Cc the penalty, z1, z2 the slacks and D1, D2 the squared distances from the centre. The Lagrange multipliers are l1, l2 for the distance constraints, g1, g2 for the nonnegativity of the slacks and m0 for s ≥ 0.

For three wafers with one-dimensional features, y1, y2, y3 are the feature values, cc is a trial centre, and ybar is their weighted mean with weights w1, w2 and 1 − w1 − w2. All variables are real, and all except ybar are assumed positive.
-/

open Real

namespace SupportVectorDataDescriptionRegroupingThe

/-- For two wafers, the Lagrangian equals the squared radius times 1 − l1 − l2 − m0, plus each slack times the penalty minus that wafer's two multipliers, plus the weighted sum of squared distances l1·D1 + l2·D2. -/
theorem two_wafer_lagrangian_collected_in_squared_radius_and_slacks (s z1 z2 l1 l2 g1 g2 m0 Cc D1 D2 : ℝ) (hs : 0 < s) (hz1 : 0 < z1) (hz2 : 0 < z2)
    (hl1 : 0 < l1) (hl2 : 0 < l2) (hg1 : 0 < g1) (hg2 : 0 < g2) (hm0 : 0 < m0) (hCc : 0 < Cc)
    (hD1 : 0 < D1) (hD2 : 0 < D2) :
    s + Cc * (z1 + z2) + l1 * (D1 - s - z1) + l2 * (D2 - s - z2) - g1 * z1 - g2 * z2 - m0 * s = s * (1 - l1 - l2 - m0) + z1 * (Cc - l1 - g1) + z2 * (Cc - l2 - g2) + l1 * D1 + l2 * D2 := by
  ring

/-- For three one-dimensional feature values with weights summing to one, the weighted sum of squared distances from a trial centre equals the weighted sum of squared distances from the weighted mean plus the squared distance between the trial centre and that mean. -/
theorem weighted_squared_distances_split_about_weighted_mean (y1 y2 y3 cc w1 w2 ybar : ℝ) (hy1 : 0 < y1) (hy2 : 0 < y2) (hy3 : 0 < y3) (hcc : 0 < cc)
    (hw1 : 0 < w1) (hw2 : 0 < w2) (eybar : ybar = w1 * y1 + w2 * y2 + (1 - w1 - w2) * y3) :
    w1 * (y1 - cc) ^ 2 + w2 * (y2 - cc) ^ 2 + (1 - w1 - w2) * (y3 - cc) ^ 2 = w1 * (y1 - ybar) ^ 2 + w2 * (y2 - ybar) ^ 2 + (1 - w1 - w2) * (y3 - ybar) ^ 2 + (cc - ybar) ^ 2 := by
  subst eybar
  ring

end SupportVectorDataDescriptionRegroupingThe
